import Mathlib

/-!
# Fermi resonance of a fundamental and an overtone

A one-quantum vibrational state of energy E1 and a two-quantum state of energy E2 are coupled by a real cubic matrix element W ≠ 0. All other couplings are omitted. The signed detuning is d = E1 − E2, and the coupled levels are lp (upper) and lm (lower), separated by D = √(d² + 4W²). Energies are wavenumbers measured from the vibrational ground state. In Raman scattering from the ground state, only the one-quantum state is bright, so the strength of each line is proportional to the weight of that state in the level. The strength ratio of the upper to the lower line is rs when expressed through D and d, and rr when treated as a free positive variable. In terms of rr, the coupling is |W| = D·√rr/(1 + rr).
-/

open Real

namespace FermiResonanceOfAFundamentalAnd

/-- The weight of the one-quantum state in the upper level, whose unnormalised eigenvector is (W, lp − E1), equals (1 + d/D)/2. -/
theorem bright_weight_of_upper_level (E1 E2 W d D lp : ℝ) (hne : W ^ 2 + (lp - E1) ^ 2 ≠ 0) (hne1 : D ≠ 0) (ed : d = E1 - E2)
    (eD : D = √(d ^ 2 + 4 * W ^ 2)) (elp : lp = (E1 + E2 + D) / 2) :
    W ^ 2 / (W ^ 2 + (lp - E1) ^ 2) = (1 + d / D) / 2 := by
  subst elp eD ed
  grind

/-- The mean of the two coupled levels, weighted by their line strengths, is the energy E1 of the uncoupled one-quantum state. -/
theorem strength_weighted_centroid_eq_fundamental_energy (E1 E2 W d D lm lp rs : ℝ) (hne : D - d ≠ 0) (hne1 : 1 + rs ≠ 0) (ed : d = E1 - E2)
    (eD : D = √(d ^ 2 + 4 * W ^ 2)) (elm : lm = (E1 + E2 - D) / 2)
    (elp : lp = (E1 + E2 + D) / 2) (ers : rs = (D + d) / (D - d)) :
    (rs * lp + lm) / (1 + rs) = E1 := by
  subst ers elp elm eD ed
  grind

/-- The derivative of ln(|W|/D) with respect to ln rr, with |W|/D written as √rr/(1 + rr), is (1 − rr)/(2(1 + rr)). -/
theorem log_sensitivity_of_coupling_to_strength_ratio (rr : ℝ) (hrr : 0 < rr) :
    rr * deriv (fun rr ↦ log (√rr / (1 + rr))) rr = (1 - rr) / (2 * (1 + rr)) := by
  have hder : HasDerivAt (fun rr ↦ log (√rr / (1 + rr))) _ rr :=
    (((hasDerivAt_id' _).sqrt (by positivity)).fun_div ((hasDerivAt_id' _).const_add 1) (by positivity)).log (by positivity)
  rw [hder.deriv]
  field_simp
  rw [Real.sq_sqrt (by positivity)]
  ring

end FermiResonanceOfAFundamentalAnd
